import Mathlib

/-!
# Sensitivity of the moment estimator for negative binomial clustering

Independent counts from equal quadrats follow one negative binomial distribution with clustering parameter a > 0. The symbol b > 0 is the mean count divided by a, so the distribution has mean a·b and variance a·b·(1 + b). The moment estimator of a is u²/(v − u), where u is the sample mean and v the sample variance. Its two partial derivatives are taken at the point where u and v equal the mean and variance of the distribution: gu is the derivative with respect to u at fixed v, and gv is the derivative with respect to v at fixed u.
-/

open Real

namespace SensitivityOfTheMomentEstimatorFor

/-- The partial derivative of the moment estimator with respect to the sample mean, taken at the distribution's mean and variance, is (1 + 2b)/b². -/
theorem deriv_moment_estimator_wrt_sample_mean (a b gu : ℝ) (ha : 0 < a) (hb : 0 < b) (hne : a * b * (1 + b) - a * b ≠ 0)
    (egu : gu = deriv (fun u ↦ u ^ 2 / (a * b * (1 + b) - u)) (a * b)) :
    gu = (1 + 2 * b) / b ^ 2 := by
  subst egu
  have hder : HasDerivAt (fun u ↦ u ^ 2 / (a * b * (1 + b) - u)) _ (a * b) :=
    ((hasDerivAt_id' _).fun_pow 2).fun_div ((hasDerivAt_id' _).const_sub (a * b * (1 + b))) (by positivity)
  rw [hder.deriv]
  grind

/-- The partial derivative of the moment estimator with respect to the sample variance, taken at the distribution's mean and variance, is −1/b². -/
theorem deriv_moment_estimator_wrt_sample_variance (a b gv : ℝ) (ha : 0 < a) (hb : 0 < b) (hne : a * b * (1 + b) - a * b ≠ 0)
    (egv : gv = deriv (fun v ↦ (a * b) ^ 2 / (v - a * b)) (a * b * (1 + b))) :
    gv = (-1) / b ^ 2 := by
  subst egv
  have hder : HasDerivAt (fun v ↦ (a * b) ^ 2 / (v - a * b)) _ (a * b * (1 + b)) :=
    (hasDerivAt_const _ ((a * b) ^ 2)).fun_div ((hasDerivAt_id' _).sub_const (a * b)) (by positivity)
  rw [hder.deriv]
  grind

end SensitivityOfTheMomentEstimatorFor
